import Mathlib

/-!
# Two-layer dielectric stack: lateral and vertical effective permittivities

Two flat, homogeneous, linear, isotropic insulating layers have thicknesses a and b and static relative permittivities x and y, respectively. Their interface carries no free charge, and fringing fields are neglected. Between horizontal plates of area A the stack has the vertical capacitance Cᵥ. Between vertical walls of length L, height a + b and spacing s it has the lateral capacitance Cₗ. These readings define two lengths, p = ε₀A/Cᵥ = a/x + b/y and q = sCₗ/(ε₀L) = ax + by, where ε₀ is the vacuum permittivity. The vertical effective permittivity is (a + b)/p and the lateral one is q/(a + b). Eliminating y from the relations for p and q gives the quadratic pa·x² − (pq + a² − b²)·x + aq = 0 for x. The quantities a, b, x, y, p and q are all positive.
-/

open Real

namespace TwoLayerDielectricStackLateralAnd

/-- For two layers, the ratio of the lateral to the vertical effective permittivity, (ax + by)(a/x + b/y)/(a + b)², equals 1 + ab(y − x)²/((a + b)²xy). -/
theorem lateral_to_vertical_permittivity_ratio (a b x y : ℝ) (ha : 0 < a) (hb : 0 < b) (hx : 0 < x) (hy : 0 < y) :
    (a * x + b * y) * (a / x + b / y) / (a + b) ^ 2 = 1 + a * b * (y - x) ^ 2 / ((a + b) ^ 2 * x * y) := by
  field_simp
  ring

/-- The discriminant (pq + a² − b²)² − 4a²pq of the quadratic for the first layer's permittivity factorises as (pq − (a + b)²)(pq − (a − b)²). -/
theorem permittivity_quadratic_discriminant_factorises (a b p q : ℝ) (ha : 0 < a) (hb : 0 < b) (hp : 0 < p) (hq : 0 < q) :
    (p * q + a ^ 2 - b ^ 2) ^ 2 - 4 * a ^ 2 * p * q = (p * q - (a + b) ^ 2) * (p * q - (a - b) ^ 2) := by
  ring

end TwoLayerDielectricStackLateralAnd
